import Mathlib

/-!
# Thick-barrier expansion of the exchange coupling through a tunnel barrier

Two identical semi-infinite free-electron ferromagnets are separated by a rectangular barrier of thickness ds, at zero temperature and bias. Their majority and minority Fermi wavevectors are ps and qs, and ks is the decay constant in the barrier at the Fermi energy. An occupied state has decay constant κ = ks + x, so x is its excess over ks.

The exchange coupling, the grand potential per unit area for parallel minus antiparallel magnetizations, is an integral over κ with weight κ(κ² − ks²), which comes from the sum over transverse motion and the change of variable from energy to κ. For a thick barrier, the leading term is a positive factor times ks² − ps·qs. The first correction multiplies it by 1 + cs/(ks·ds), with the coefficient

cs = 9/2 + ks²/(ps·qs) + ks²(ps + qs)²/[ps·qs·(ks² − ps·qs)]

taken here as a premise.
-/

open Real

namespace ThickBarrierExpansionOfTheExchange

/-- For positive ks and x, the weight κ(κ² − ks²) at κ = ks + x equals 2ks²·x·[1 + 3x/(2ks) + x²/(2ks²)]. -/
theorem coupling_weight_in_excess_decay_constant (x ks : ℝ) (hx : 0 < x) (hks : 0 < ks) :
    (ks + x) * ((ks + x) ^ 2 - ks ^ 2) = 2 * ks ^ 2 * x * (1 + 3 * x / (2 * ks) + x ^ 2 / (2 * ks ^ 2)) := by
  field_simp
  ring

/-- For positive ks, ps, qs and ds with ks² ≠ ps·qs, the leading factor ks² − ps·qs times the correction factor 1 + cs/(ks·ds) equals (ks² − ps·qs){1 + [9/2 + ks²/(ps·qs)]/(ks·ds)} + ks(ps + qs)²/(ps·qs·ds), in which ks² − ps·qs no longer appears in a denominator. -/
theorem first_correction_pole_cancels_against_leading_factor (ks ps qs ds cs : ℝ) (hks : 0 < ks) (hps : 0 < ps) (hqs : 0 < qs) (hds : 0 < ds)
    (hne : ps * qs * (ks ^ 2 - ps * qs) ≠ 0)
    (ecs : cs = 9 / 2 + ks ^ 2 / (ps * qs) + ks ^ 2 * (ps + qs) ^ 2 / (ps * qs * (ks ^ 2 - ps * qs))) :
    (ks ^ 2 - ps * qs) * (1 + cs / (ks * ds)) = (ks ^ 2 - ps * qs) * (1 + (9 / 2 + ks ^ 2 / (ps * qs)) / (ks * ds)) + ks * (ps + qs) ^ 2 / (ps * qs * ds) := by
  subst ecs
  grind

end ThickBarrierExpansionOfTheExchange
